import Mathlib

/-!
# Response of a spurious ring-polymer line in a harmonic well

A coordinate q of mass m moves in a harmonic well of frequency p at inverse temperature β. In ring-polymer molecular dynamics without a thermostat, the first internal mode has frequency Ω₁ = √(p² + x²), where x is its free ring-polymer frequency. It produces a spurious line at 2Ω₁ in the autocorrelation of q², besides the true line at 2p from the centroid mode. Write s = x²/(p² + x²). The positive factors g and b multiply p and x respectively.

With v = βħp and ℓ² = ħ/(2mp), the amplitudes of cos(2pt), in units of ℓ⁴, are taken as given: 4/v² for the ring polymer and 2/(v tanh(v/2)) for the quantum Kubo function. The quantities v, p and x are positive.
-/

open Real

namespace ResponseOfASpuriousRingPolymer

/-- The ring-polymer amplitude 4/v² of the true line, divided by the Kubo amplitude 2/(v tanh(v/2)), equals (2/v) tanh(v/2). -/
theorem centroid_to_kubo_amplitude_ratio (v : ℝ) (hv : 0 < v) :
    4 / v ^ 2 / (2 / (v * tanh (v / 2))) = 2 / v * tanh (v / 2) := by
  field_simp
  ring

/-- At fixed well frequency p, the logarithmic sensitivity of Ω₁ to the free ring-polymer frequency x is x ∂(ln Ω₁)/∂x = s. -/
theorem mode_frequency_log_sensitivity_to_free_ring_frequency (p x : ℝ) (hp : 0 < p) (hx : 0 < x) :
    x * deriv (fun x ↦ log (√(p ^ 2 + x ^ 2))) x = x ^ 2 / (p ^ 2 + x ^ 2) := by
  have hder : HasDerivAt (fun x ↦ log (√(p ^ 2 + x ^ 2))) _ x :=
    ((((hasDerivAt_id' _).fun_pow 2).const_add (p ^ 2)).sqrt (by positivity)).log (by positivity)
  rw [hder.deriv]
  field_simp
  rw [Real.sq_sqrt (by positivity)]
  ring

/-- At fixed free ring-polymer frequency x, the logarithmic sensitivity of Ω₁ to the well frequency p is p ∂(ln Ω₁)/∂p = 1 − s. -/
theorem mode_frequency_log_sensitivity_to_well_frequency (p x : ℝ) (hp : 0 < p) (hx : 0 < x) :
    p * deriv (fun p ↦ log (√(p ^ 2 + x ^ 2))) p = 1 - x ^ 2 / (p ^ 2 + x ^ 2) := by
  have hder : HasDerivAt (fun p ↦ log (√(p ^ 2 + x ^ 2))) _ p :=
    ((((hasDerivAt_id' _).fun_pow 2).add_const (x ^ 2)).sqrt (by positivity)).log (by positivity)
  rw [hder.deriv]
  field_simp
  rw [Real.sq_sqrt (by positivity)]
  ring

/-- Multiplying p by g and x by b multiplies Ω₁² by the weighted mean (1 − s)g² + sb², with s evaluated before the change. -/
theorem squared_mode_frequency_ratio_eq_weighted_mean (p x g b : ℝ) (hp : 0 < p) (hx : 0 < x) (hg : 0 < g) (hb : 0 < b) :
    (g ^ 2 * p ^ 2 + b ^ 2 * x ^ 2) / (p ^ 2 + x ^ 2) = (1 - x ^ 2 / (p ^ 2 + x ^ 2)) * g ^ 2 + x ^ 2 / (p ^ 2 + x ^ 2) * b ^ 2 := by
  field_simp
  ring

end ResponseOfASpuriousRingPolymer
